import Mathlib

/-!
# Limiting amplitude and build-up of the van der Pol oscillator

An inductance L, a capacitance C, a loss conductance G and an active element lie in parallel and share the voltage v. The active element carries the current −a·v + b·v³, with b > 0 and a > G, and d = a − G is the excess over the threshold of oscillation. Both d and b·A² are small compared with ω₀C, where A is the peak amplitude of v and ω₀ = 1/√(LC). Averaged over a cycle, the amplitude then obeys dA/dt = d·A/(2C) − 3b·A³/(8C).

For the build-up, t is the time since the start, u is the squared amplitude A² at time t, and u0 is its starting value. K = 4d/(3b) is the square of the limiting amplitude, and g = d/C is the growth rate of A² while the oscillation is small.
-/

open Real

namespace LimitingAmplitudeAndBuildUpOf

/-- At the amplitude √(4d/(3b)), the cycle-averaged rate of change of the amplitude is zero. -/
theorem amplitude_rate_zero_at_limiting_amplitude (b C d : ℝ) (hb : 0 < b) (hC : 0 < C) (hd : 0 < d) :
    d * √(4 * d / (3 * b)) / (2 * C) - 3 * b * (√(4 * d / (3 * b))) ^ 3 / (8 * C) = 0 := by
  grind

/-- The squared amplitude u = K/(1 + (K/u0 − 1)·exp(−g·t)) satisfies the logistic equation du/dt = g·u·(1 − u/K). -/
theorem squared_amplitude_satisfies_logistic_equation (t g K u0 u : ℝ) (ht : 0 < t) (hg : 0 < g) (hK : 0 < K) (hu0 : 0 < u0)
    (hne : 1 + (K / u0 - 1) * exp ((-g) * t) ≠ 0)
    (eu : u = K / (1 + (K / u0 - 1) * exp ((-g) * t))) :
    deriv (fun t ↦ K / (1 + (K / u0 - 1) * exp ((-g) * t))) t = g * u * (1 - u / K) := by
  subst eu
  have hder : HasDerivAt (fun t ↦ K / (1 + (K / u0 - 1) * exp ((-g) * t))) _ t :=
    (hasDerivAt_const _ K).fun_div ((((hasDerivAt_id' _).const_mul (-g)).exp.const_mul (K / u0 - 1)).const_add 1) hne
  rw [hder.deriv]
  grind

end LimitingAmplitudeAndBuildUpOf
